import Mathlib

/-!
# Steady temperature profiles of a discharge-heated gas column

A long gas cylinder of radius R, wall temperature T_w and constant thermal conductivity κ loses heat by conduction alone. At fixed electric field, its Joule heating density is taken as w₀·exp(u), where u = (T − T_w)/θ and w₀, θ > 0. With x = r/R the scaled radius, the steady balance is (x u′)′/x + δ·exp(u) = 0, with u′(0) = 0 and u(1) = 0; primes mean d/dx. The heating parameter δ = w₀R²/(κθ) is written dl in the theorems.

The steady profiles are u = 2 ln((1 + b)/(1 + bx²)), labelled by a constant b > 0 with δ = 8b/(1 + b)². The symbol q denotes the derivative of u + 2 ln x with respect to ln x. The fraction of the column's heat released inside x is x²(1 + b)/(1 + bx²).
-/

open Real

namespace SteadyTemperatureProfilesOfADischarge

/-- For x > 0 and b > 0, the function q = 2(1 − bx²)/(1 + bx²) satisfies x·dq/dx = −(4 − q²)/2, the first-order form of the steady heat balance. -/
theorem q_solves_reduced_heat_balance (x b q : ℝ) (hx : 0 < x) (hb : 0 < b) (eq : q = 2 * (1 - b * x ^ 2) / (1 + b * x ^ 2)) :
    x * deriv (fun x ↦ 2 * (1 - b * x ^ 2) / (1 + b * x ^ 2)) x = (-(4 - q ^ 2)) / 2 := by
  subst eq
  have hder : HasDerivAt (fun x ↦ 2 * (1 - b * x ^ 2) / (1 + b * x ^ 2)) _ x :=
    (((((hasDerivAt_id' _).fun_pow 2).const_mul b).const_sub 1).const_mul 2).fun_div ((((hasDerivAt_id' _).fun_pow 2).const_mul b).const_add 1) (by positivity)
  rw [hder.deriv]
  field_simp
  ring

/-- For x > 0 and b > 0, the scaled temperature profile u = 2 ln((1 + b)/(1 + bx²)) satisfies x·du/dx + 2 = q, where q = 2(1 − bx²)/(1 + bx²). -/
theorem profile_log_slope_add_two_eq_q (x b q : ℝ) (hx : 0 < x) (hb : 0 < b) (eq : q = 2 * (1 - b * x ^ 2) / (1 + b * x ^ 2)) :
    x * deriv (fun x ↦ 2 * log ((1 + b) / (1 + b * x ^ 2))) x + 2 = q := by
  subst eq
  have hder : HasDerivAt (fun x ↦ 2 * log ((1 + b) / (1 + b * x ^ 2))) _ x :=
    (((hasDerivAt_const _ (1 + b)).fun_div ((((hasDerivAt_id' _).fun_pow 2).const_mul b).const_add 1) (by positivity)).log (by positivity)).const_mul 2
  rw [hder.deriv]
  field_simp
  ring

/-- For b > 0, the heating parameter δ = 8b/(1 + b)² satisfies 2 − δ = 2(1 − b)²/(1 + b)². -/
theorem two_sub_heating_parameter_eq_twice_square (b dl : ℝ) (hb : 0 < b) (edl : dl = 8 * b / (1 + b) ^ 2) :
    2 - dl = 2 * (1 - b) ^ 2 / (1 + b) ^ 2 := by
  subst edl
  field_simp
  ring

/-- For b > 0, the enclosed fraction of the released heat, x²(1 + b)/(1 + bx²), equals 1/2 at the scaled radius x = 1/√(2 + b). -/
theorem enclosed_heat_fraction_eq_half (b : ℝ) (hb : 0 < b) :
    (1 / √(2 + b)) ^ 2 * (1 + b) / (1 + b * (1 / √(2 + b)) ^ 2) = 1 / 2 := by
  field_simp
  rw [Real.sq_sqrt (by positivity)]
  ring

end SteadyTemperatureProfilesOfADischarge
